import Mathlib

/-!
# Precursor depletion and seam width in a closing Knudsen trench

A trench of depth H and initial width W₀ fills by deposition. Precursor diffuses in the Knudsen regime with diffusivity D₀W/W₀, where W is the open gap, and stays in steady state with the current wall shape. Its density n is fixed at the mouth. Each sidewall consumes kn molecules per unit area and time; the floor is inert.

Here p is the initial Thiele modulus, p² = 2kH²/(W₀D₀), x is depth divided by H (mouth 0, bottom 1), and a is a uniform gap divided by W₀. For such a gap, the density relative to the mouth is cosh(p(1 − x)/a)/cosh(p/a).

In units of W₀, the seam left at closure is at least p/√2 − p²/4, while the seam extrapolated from the initial step coverage is at most p²/2. These two bounds are taken as given.
-/

open Real

namespace PrecursorDepletionAndSeamWidthIn

/-- For a uniform gap a > 0 and Thiele modulus p > 0, the scaled density profile cosh(p(1 − x)/a)/cosh(p/a) has zero derivative with respect to x at the trench bottom, x = 1. -/
theorem uniform_gap_density_gradient_vanishes_at_bottom (a p : ℝ) (ha : 0 < a) (hp : 0 < p) :
    deriv (fun x ↦ cosh (p * (1 - x) / a) / cosh (p / a)) 1 = 0 := by
  have hder : HasDerivAt (fun x ↦ cosh (p * (1 - x) / a) / cosh (p / a)) _ 1 :=
    ((((hasDerivAt_id' _).const_sub 1).const_mul p).div_const a).cosh.div_const (cosh (p / a))
  rw [hder.deriv]
  norm_num

/-- For p > 0, the lower bound p/√2 − p²/4 on the scaled seam width, divided by the upper bound p²/2 on the extrapolated seam width, equals √2/p − 1/2. -/
theorem ratio_of_seam_lower_bound_to_extrapolated_seam_upper_bound (p : ℝ) (hp : 0 < p) :
    (p / √2 - p ^ 2 / 4) / (p ^ 2 / 2) = √2 / p - 1 / 2 := by
  grind

end PrecursorDepletionAndSeamWidthIn
